import Mathlib

/-!
# Cross-section of a ⟨100⟩ compensation beam in silicon etching

A mesa is etched from a (001) silicon wafer, and a straight strip of mask along ⟨100⟩ forms a beam that protects one of its convex corners. The long sides of the beam are vertical {100} walls, which retreat at the same rate as the floor descends. The section considered is untouched by attack from the free end of the beam. W is the width of the mask strip and d the depth of the floor below the mask plane. Until the walls meet, the beam has the width W − 2d and the cross-sectional area d(W − 2d) above the floor. a is the floor depth at which a beam with a mask strip of width 2a has just disappeared.
-/

open Real

namespace CrossSectionOfACompensationBeam

/-- The derivative of the beam's cross-sectional area d(W − 2d) with respect to the floor depth d is W − 4d. -/
theorem deriv_beam_cross_section_wrt_floor_depth (d W : ℝ) (hd : 0 < d) (hW : 0 < W) :
    deriv (fun d ↦ d * (W - 2 * d)) d = W - 4 * d := by
  have hder : HasDerivAt (fun d ↦ d * (W - 2 * d)) _ d :=
    (hasDerivAt_id' _).fun_mul (((hasDerivAt_id' _).const_mul 2).const_sub W)
  rw [hder.deriv]
  ring

/-- For a mask strip of width 2a, the cross-sectional area of the beam at floor depth a/2 is a²/2. -/
theorem beam_cross_section_at_half_final_depth (a : ℝ) (ha : 0 < a) :
    a / 2 * (2 * a - 2 * (a / 2)) = a ^ 2 / 2 := by
  ring

end CrossSectionOfACompensationBeam
